import Mathlib

/-!
# Error propagation for the zero-expansion temperature of a glass-ceramic mask substrate

A freely expanding glass-ceramic mask substrate has a uniform temperature, and its pattern follows it. Two marks of the pattern are separated by a fixed reference length ell plus a temperature-dependent excess length. The expansion coefficient, defined as the temperature derivative of the excess length divided by ell, is linear in temperature and has a nonzero slope.

The excess lengths ra, rb and rc are read at the temperatures m − w, m and m + w, and cs = ra − 2·rb + rc is their second difference. The readings give the slope as cs/(ell·w²) and the zero-expansion temperature as m − w·(rc − ra)/(2·cs).

The reading errors are independent and have equal variance, while ell and the temperatures are free of error. To first order, the variance of an inferred quantity is then the reading variance times the sum of its squared partial derivatives with respect to ra, rb and rc.
-/

open Real

namespace ErrorPropagationForTheZeroExpansion

/-- The squared partial derivatives of the inferred slope of the expansion coefficient with respect to the three length readings add up to 6/(ell·w²)². -/
theorem sum_sq_deriv_expansion_slope (ell w ra rb rc : ℝ) (hell : 0 < ell) (hw : 0 < w) (hra : 0 < ra) (hrb : 0 < rb)
    (hrc : 0 < rc) :
    (deriv (fun ra ↦ (ra - 2 * rb + rc) / (ell * w ^ 2)) ra) ^ 2 + (deriv (fun rb ↦ (ra - 2 * rb + rc) / (ell * w ^ 2)) rb) ^ 2 + (deriv (fun rc ↦ (ra - 2 * rb + rc) / (ell * w ^ 2)) rc) ^ 2 = 6 / (ell * w ^ 2) ^ 2 := by
  have hder1 : HasDerivAt (fun ra ↦ (ra - 2 * rb + rc) / (ell * w ^ 2)) _ ra :=
    (((hasDerivAt_id' _).sub_const (2 * rb)).add_const rc).div_const (ell * w ^ 2)
  have hder2 : HasDerivAt (fun rb ↦ (ra - 2 * rb + rc) / (ell * w ^ 2)) _ rb :=
    ((((hasDerivAt_id' _).const_mul 2).const_sub ra).add_const rc).div_const (ell * w ^ 2)
  have hder3 : HasDerivAt (fun rc ↦ (ra - 2 * rb + rc) / (ell * w ^ 2)) _ rc :=
    ((hasDerivAt_id' _).const_add (ra - 2 * rb)).div_const (ell * w ^ 2)
  rw [hder1.deriv, hder2.deriv, hder3.deriv]
  ring

/-- The squared partial derivatives of the inferred zero-expansion temperature with respect to the three length readings add up to w²/(2·cs²) · (1 + 3·(rc − ra)²/cs²), provided the second difference cs is nonzero. -/
theorem sum_sq_deriv_zero_expansion_temperature (m w ra rb rc cs : ℝ) (hw : 0 < w) (hra : 0 < ra) (hrb : 0 < rb) (hrc : 0 < rc)
    (hne : 2 * (ra - 2 * rb + rc) ≠ 0) (hne1 : 2 * cs ^ 2 ≠ 0) (hne2 : cs ^ 2 ≠ 0)
    (ecs : cs = ra - 2 * rb + rc) :
    (deriv (fun ra ↦ m - w * (rc - ra) / (2 * (ra - 2 * rb + rc))) ra) ^ 2 + (deriv (fun rb ↦ m - w * (rc - ra) / (2 * (ra - 2 * rb + rc))) rb) ^ 2 + (deriv (fun rc ↦ m - w * (rc - ra) / (2 * (ra - 2 * rb + rc))) rc) ^ 2 = w ^ 2 / (2 * cs ^ 2) * (1 + 3 * (rc - ra) ^ 2 / cs ^ 2) := by
  subst ecs
  have hder1 : HasDerivAt (fun ra ↦ m - w * (rc - ra) / (2 * (ra - 2 * rb + rc))) _ ra :=
    ((((hasDerivAt_id' _).const_sub rc).const_mul w).fun_div ((((hasDerivAt_id' _).sub_const (2 * rb)).add_const rc).const_mul 2) hne).const_sub m
  have hder2 : HasDerivAt (fun rb ↦ m - w * (rc - ra) / (2 * (ra - 2 * rb + rc))) _ rb :=
    ((hasDerivAt_const _ (w * (rc - ra))).fun_div (((((hasDerivAt_id' _).const_mul 2).const_sub ra).add_const rc).const_mul 2) hne).const_sub m
  have hder3 : HasDerivAt (fun rc ↦ m - w * (rc - ra) / (2 * (ra - 2 * rb + rc))) _ rc :=
    ((((hasDerivAt_id' _).sub_const ra).const_mul w).fun_div (((hasDerivAt_id' _).const_add (ra - 2 * rb)).const_mul 2) hne).const_sub m
  rw [hder1.deriv, hder2.deriv, hder3.deriv]
  grind

end ErrorPropagationForTheZeroExpansion
